import Mathlib

/-!
# Resonance mass and width from soft photons in e⁺e⁻ → π⁺π⁻γ

Consider e⁺e⁻→π⁺π⁻γ in tree-level scalar QED with massless electrons, pion mass m and form factor F(s) = m_V²/(m_V²−s−im_VΓ). Beam, photon and relative pion momentum are mutually perpendicular in the centre-of-mass frame. At photon energy ω = x√s/2, R(x) is ω²/(4e²) times the ratio of radiative to non-radiative spin-averaged squared amplitudes, with pions perpendicular to the beam. Its tree-level formula is taken as given.

Symbols: z = s/m_V², g = Γ/m_V, b = β² = 1−4m²/s, Asym = |F(s)|², and lsym = 2·Asym·z(1−z) is the model's expression for λ = d ln|F|²/d ln s. The coefficients of 1, x, x² in R are r0 = 1+b, c1 = −(λ+1/b) and c2. Readings r1, r2 are taken at x₁, 2x₁. The slope theorem writes x for x₁, the error theorem writes y for x₁; in the form-factor theorem, y multiplies s.
-/

open Real

namespace ResonanceMassAndWidthFromSoft

/-- For a parabola R(u) = r0 + c1·u + c2·u² and a step x > 0, the combination (3R(0) − 4R(x) + R(2x))/(2x) equals −c1, minus the initial slope, whatever the value of c2. -/
theorem three_point_formula_gives_minus_initial_slope (x r0 c1 c2 : ℝ) (hx : 0 < x) :
    (3 * r0 - 4 * (r0 + c1 * x + c2 * x ^ 2) + (r0 + 2 * c1 * x + 4 * c2 * x ^ 2)) / (2 * x) = -c1 := by
  field_simp
  ring

/-- For a step y > 0, the squares of the partial derivatives of (3·r0 − 4·r1 + r2)/(2y) with respect to the two readings r1 and r2 sum to 17/(4y²). -/
theorem three_point_formula_squared_error_factor (y r0 r1 r2 : ℝ) (hy : 0 < y) :
    (deriv (fun r1 ↦ (3 * r0 - 4 * r1 + r2) / (2 * y)) r1) ^ 2 + (deriv (fun r2 ↦ (3 * r0 - 4 * r1 + r2) / (2 * y)) r2) ^ 2 = 17 / (4 * y ^ 2) := by
  have hder1 : HasDerivAt (fun r1 ↦ (3 * r0 - 4 * r1 + r2) / (2 * y)) _ r1 :=
    ((((hasDerivAt_id' _).const_mul 4).const_sub (3 * r0)).add_const r2).div_const (2 * y)
  have hder2 : HasDerivAt (fun r2 ↦ (3 * r0 - 4 * r1 + r2) / (2 * y)) _ r2 :=
    ((hasDerivAt_id' _).const_add (3 * r0 - 4 * r1)).div_const (2 * y)
  rw [hder1.deriv, hder2.deriv]
  ring

/-- With |F(ys)|² = 1/((1 − zy)² + g²), the derivative of ln|F(ys)|² with respect to y at y = 1, which is the logarithmic slope λ, equals 2·Asym·z(1 − z). -/
theorem log_slope_of_squared_form_factor (z g Asym lsym : ℝ) (hz : 0 < z) (hg : 0 < g) (hne : (1 - z) ^ 2 + g ^ 2 ≠ 0)
    (hne1 : (1 - z * 1) ^ 2 + g ^ 2 ≠ 0) (eAsym : Asym = 1 / ((1 - z) ^ 2 + g ^ 2))
    (elsym : lsym = 2 * Asym * z * (1 - z)) :
    deriv (fun y ↦ log (1 / ((1 - z * y) ^ 2 + g ^ 2))) 1 = lsym := by
  subst elsym eAsym
  have hder : HasDerivAt (fun y ↦ log (1 / ((1 - z * y) ^ 2 + g ^ 2))) _ 1 :=
    ((hasDerivAt_const _ 1).fun_div (((((hasDerivAt_id' _).const_mul z).const_sub 1).fun_pow 2).add_const (g ^ 2)) (by positivity)).log (by positivity)
  rw [hder.deriv]
  field_simp
  ring

/-- The tree-level expression R(x) = (b − x/2)²/b + (1 − x/b)·((1 − x/2)/(1 − x))²·|F(s − sx)|²/|F(s)|², evaluated at x = 0, equals 1 + b. -/
theorem tree_level_ratio_at_zero_photon_energy (b z g : ℝ) (hb : 0 < b) (hz : 0 < z) (hg : 0 < g)
    (hne : (1 - z * (1 - 0)) ^ 2 + g ^ 2 ≠ 0) :
    (b - 0 / 2) ^ 2 / b + (1 - 0 / b) * ((1 - 0 / 2) / (1 - 0)) ^ 2 * ((1 - z) ^ 2 + g ^ 2) / ((1 - z * (1 - 0)) ^ 2 + g ^ 2) = 1 + b := by
  field_simp
  ring

end ResonanceMassAndWidthFromSoft
